import Mathlib

/-!
# Site-occupation variance and resistivity slope of an ordering RuAl alloy

A model RuAl alloy has equal numbers of Ru and Al atoms on two equivalent sublattices. With order parameter ss, Ru occupies a site of one sublattice with probability p = (1 + ss)/2 and a site of the other with probability 1 − p. The disorder scattering rate is assumed proportional to the occupation variance p(1 − p). It adds to a phonon scattering rate proportional to the temperature t and independent of ss. A superlattice gap multiplies the ratio of carrier density to effective mass by 1 − aa·ss², where aa is a constant below 1. The order ss stays frozen as t changes. The Drude formula then gives the resistivity ρ = [r(1 − ss²) + b·t]/(1 − aa·ss²), where r and b·t are the disorder and phonon contributions in the fully disordered alloy (ss = 0).
-/

open Real

namespace SiteOccupationVarianceAndResistivitySlope

/-- For the occupation probability p = (1 + ss)/2, the site-occupation variance p(1 − p) equals (1 − ss²)/4. -/
theorem site_occupation_variance_in_terms_of_order_parameter (ss : ℝ) (hss : 0 < ss) :
    (1 + ss) / 2 * (1 - (1 + ss) / 2) = (1 - ss ^ 2) / 4 := by
  ring

/-- At fixed order parameter ss, the derivative of the model resistivity with respect to the temperature t is the phonon coefficient b divided by the gap factor 1 − aa·ss², provided this factor is nonzero. -/
theorem resistivity_temperature_slope_at_frozen_order (r b t aa ss : ℝ) (hr : 0 < r) (hb : 0 < b) (ht : 0 < t) (haa : 0 < aa) (hss : 0 < ss)
    (hne : 1 - aa * ss ^ 2 ≠ 0) :
    deriv (fun t ↦ (r * (1 - ss ^ 2) + b * t) / (1 - aa * ss ^ 2)) t = b / (1 - aa * ss ^ 2) := by
  have hder : HasDerivAt (fun t ↦ (r * (1 - ss ^ 2) + b * t) / (1 - aa * ss ^ 2)) _ t :=
    (((hasDerivAt_id' _).const_mul b).const_add (r * (1 - ss ^ 2))).div_const (1 - aa * ss ^ 2)
  rw [hder.deriv]
  ring

end SiteOccupationVarianceAndResistivitySlope
